import Mathlib

/-!
# Gel formation in tin-oxo cages activated in bursts of one or two sites

Each tin-oxo cage absorbs a Poisson number of events with mean mu. Each event independently activates two sites with probability q, otherwise one, so a cage has mu·(1+q) active sites on average. A random active site is a twin (from a burst of two) with probability bq = 2q/(1+q). Each active site is linked with probability f, and linked sites pair at random. Site depletion and closed loops are neglected, and there are infinitely many cages.

The gel holds a fraction g of the cages. The symbols y and tg both denote the probability that an active site is linked and leads into an endless network. A cage with N active sites lies outside the gel with probability (1−y)^N, whose Poisson average is 1−g. At a site reached through a link, the other events contribute a factor 1−g and a possible twin partner 1−bq·tg.
-/

open Real

namespace GelFormationInTinOxoCages

/-- For positive y, mu and q, the Poisson expression exp(mu·((1−q)(1−y) + q(1−y)² − 1)) for the fraction of cages outside the gel equals exp(−mu·(1+q)·y·(1 − bq·y/2)). -/
theorem fraction_outside_gel_exponent_in_terms_of_twin_probability (y mu q bq : ℝ) (hy : 0 < y) (hmu : 0 < mu) (hq : 0 < q) (ebq : bq = 2 * q / (1 + q)) :
    exp (mu * ((1 - q) * (1 - y) + q * (1 - y) ^ 2 - 1)) = exp ((-mu) * (1 + q) * y * (1 - bq * y / 2)) := by
  subst ebq
  field_simp
  ring

/-- For positive g, q and f and a nonzero denominator, tg = f·g/(1 − f·bq·(1−g)) satisfies the self-consistency equation tg = f·(1 − (1−g)(1 − bq·tg)) for the probability that an active site is linked and leads into an endless network. -/
theorem endless_link_probability_satisfies_self_consistency (g q f bq tg : ℝ) (hg : 0 < g) (hq : 0 < q) (hf : 0 < f) (hne : 1 - f * bq * (1 - g) ≠ 0)
    (ebq : bq = 2 * q / (1 + q)) (etg : tg = f * g / (1 - f * bq * (1 - g))) :
    tg = f * (1 - (1 - g) * (1 - bq * tg)) := by
  subst etg ebq
  grind

end GelFormationInTinOxoCages
